import Mathlib

/-!
# Pumping power of a laminar nanofluid at fixed heat transfer coefficient

A Newtonian liquid with suspended particles flows through a round channel with uniform wall heat flux. The flow is steady, laminar and fully developed. Here m is the viscosity of the liquid, kk its thermal conductivity, ell the channel length, q the volume flow rate and hh the heat transfer coefficient, based on the wall temperature minus the velocity-weighted mean temperature. Two relations are taken as given: the pumping power is 8·m·ell·q²/(πR⁴) for a channel of radius R, and keeping hh at its prescribed value requires R = 24·kk/(11·hh).

Particles at volume fraction x multiply the conductivity by 1 + a·x and the viscosity by 1 + b·x, with a and b positive. At fixed q, ell and hh, the pumping power with particles divided by that without is then (1 + b·x)/(1 + a·x)⁴.
-/

open Real

namespace PumpingPowerOfALaminarNanofluid

/-- Inserting the radius 24·kk/(11·hh) into the pumping power gives an expression in the flow rate, the channel length, the heat transfer coefficient and the liquid properties, which enter as m/kk⁴. -/
theorem pumping_power_at_prescribed_heat_transfer_coefficient (m ell q kk hh : ℝ) (hm : 0 < m) (hell : 0 < ell) (hq : 0 < q) (hkk : 0 < kk)
    (hhh : 0 < hh) :
    8 * m * ell * q ^ 2 / (π * (24 * kk / (11 * hh)) ^ 4) = 8 * ell * q ^ 2 / π * (11 * hh / 24) ^ 4 * m / kk ^ 4 := by
  field_simp

/-- The derivative of the power ratio with respect to the particle volume fraction, taken at zero fraction, is b − 4a. -/
theorem deriv_power_ratio_at_zero_fraction (a b : ℝ) (ha : 0 < a) (hb : 0 < b) (hne : (1 + a * 0) ^ 4 ≠ 0) :
    deriv (fun x ↦ (1 + b * x) / (1 + a * x) ^ 4) 0 = b - 4 * a := by
  have hder : HasDerivAt (fun x ↦ (1 + b * x) / (1 + a * x) ^ 4) _ 0 :=
    (((hasDerivAt_id' _).const_mul b).const_add 1).fun_div ((((hasDerivAt_id' _).const_mul a).const_add 1).fun_pow 4) (by positivity)
  rw [hder.deriv]
  ring

/-- At a positive particle fraction x, the relative power saving, one minus the power ratio, equals x times a cubic polynomial in x with constant term 4a − b, divided by (1 + a·x)⁴. -/
theorem relative_power_saving_at_finite_fraction (a b x : ℝ) (ha : 0 < a) (hb : 0 < b) (hx : 0 < x) :
    1 - (1 + b * x) / (1 + a * x) ^ 4 = x * (4 * a - b + 6 * a ^ 2 * x + 4 * a ^ 3 * x ^ 2 + a ^ 4 * x ^ 3) / (1 + a * x) ^ 4 := by
  field_simp
  ring

end PumpingPowerOfALaminarNanofluid
